import Mathlib

/-!
# Mobility gain from valley repopulation in strained silicon

A silicon layer under biaxial tension on a relaxed (001) silicon-germanium buffer has six parabolic conduction-band valleys. Strain lowers the two valleys on the growth axis by an energy Δ relative to the other four. The electrons follow Boltzmann statistics, and strain changes neither the masses nor the relaxation time, which is independent of energy and common to all valleys.

The effective mass of a valley is ml along its axis and mt across it. eta is Δ/(k_B·T), with the Boltzmann constant k_B and the temperature T. Gv is the in-plane mobility divided by its value without strain. share is (Gv − 1)/(Gmax − 1), where Gmax is the value of Gv with all electrons in the two lower valleys; as a function of eta it is (1 − exp(−eta))/(1 + 2·exp(−eta)).
-/

open Real

namespace MobilityGainFromValleyRepopulationIn

/-- The ratio of the Boltzmann-weighted mean inverse in-plane mass of the six valleys to its unstrained value equals one plus (ml − mt)/(2·ml + mt) times the realised share of the limiting gain. -/
theorem mobility_gain_from_valley_average (ml mt eta Gv share : ℝ) (hml : 0 < ml) (hmt : 0 < mt) (heta : 0 < eta)
    (eGv : Gv = (2 / mt + 2 * exp (-eta) * (1 / ml + 1 / mt)) / (2 + 4 * exp (-eta)) / ((2 / ml + 4 / mt) / 6))
    (eshare : share = (1 - exp (-eta)) / (1 + 2 * exp (-eta))) :
    Gv = 1 + (ml - mt) / (2 * ml + mt) * share := by
  subst eshare eGv
  field_simp
  ring

/-- For positive eta, the derivative of the realised share with respect to eta is 3·exp(−eta)/(1 + 2·exp(−eta))². -/
theorem deriv_realised_share_wrt_reduced_splitting (eta : ℝ) (heta : 0 < eta) :
    deriv (fun eta ↦ (1 - exp (-eta)) / (1 + 2 * exp (-eta))) eta = 3 * exp (-eta) / (1 + 2 * exp (-eta)) ^ 2 := by
  have hder : HasDerivAt (fun eta ↦ (1 - exp (-eta)) / (1 + 2 * exp (-eta))) _ eta :=
    ((hasDerivAt_id' _).fun_neg.exp.const_sub 1).fun_div (((hasDerivAt_id' _).fun_neg.exp.const_mul 2).const_add 1) (by positivity)
  rw [hder.deriv]
  ring

end MobilityGainFromValleyRepopulationIn
